import Mathlib

/-!
# Curl of a foil split from a crystal with a stressed film

A crack parallel to the interface frees a foil made of a film of thickness hf and a crystal layer of thickness dc; H = hf + dc. Before release the crystal is stress-free and the film carries the tensile stress s equally in all in-plane directions. Both layers are isotropic and linear elastic with the same Young's modulus Y and Poisson ratio nu, and B = Y/(1 − nu²) is the plate modulus. The interface does not slip, strains are small, and the stress normal to the foil is zero. The released foil is modelled as a circular cylinder with uniform curvature and uniform midplane strain, its in-plane lengths free to change. a1 is the midplane strain, equal along and across the curved direction, measured from the attached flat state.
-/

open Real

namespace CurlOfAFoilSplitFrom

/-- The midplane strain a1 = −(1 − nu)·s·hf/(Y·H) satisfies the in-plane force balance B·H·(1 + nu)·a1 = −s·hf. -/
theorem midplane_strain_satisfies_force_balance (hf dc s Y nu B H a1 : ℝ) (hhf : 0 < hf) (hdc : 0 < dc) (hs : 0 < s) (hY : 0 < Y)
    (hnu : 0 < nu) (hne : 1 - nu ^ 2 ≠ 0) (eB : B = Y / (1 - nu ^ 2)) (eH : H = hf + dc)
    (ea1 : a1 = (-(1 - nu)) * s * hf / (Y * H)) :
    B * H * (1 + nu) * a1 = (-s) * hf := by
  subst ea1 eH eB
  field_simp
  ring

/-- At the split face, a distance H/2 below the midplane, the linear stress profile of the crystal along the curved direction takes the value s·hf·(2·dc − hf)/H². -/
theorem crystal_stress_at_split_face (hf dc s H : ℝ) (hhf : 0 < hf) (hdc : 0 < dc) (hs : 0 < s) (eH : H = hf + dc) :
    (-s) * hf / (hf + dc) - 6 * s * hf * dc * ((-H) / 2) / (hf + dc) ^ 3 = s * hf * (2 * dc - hf) / H ^ 2 := by
  subst eH
  field_simp
  ring

/-- On the crystal side of the interface, at height (dc − hf)/2 from the midplane towards the film, the same stress profile takes the value −s·hf·(hf² − hf·dc + 4·dc²)/H³. -/
theorem crystal_stress_at_interface (hf dc s H : ℝ) (hhf : 0 < hf) (hdc : 0 < dc) (hs : 0 < s) (eH : H = hf + dc) :
    (-s) * hf / (hf + dc) - 6 * s * hf * dc * ((dc - hf) / 2) / (hf + dc) ^ 3 = (-s) * hf * (hf ^ 2 - hf * dc + 4 * dc ^ 2) / H ^ 3 := by
  subst eH
  field_simp
  ring

/-- The thickness factor hf² − hf·dc + 4·dc² of the interface stress equals the sum of squares (hf − dc/2)² + 15·dc²/4. -/
theorem interface_stress_factor_eq_sum_of_squares (hf dc : ℝ) (hhf : 0 < hf) (hdc : 0 < dc) :
    hf ^ 2 - hf * dc + 4 * dc ^ 2 = (hf - dc / 2) ^ 2 + 15 * dc ^ 2 / 4 := by
  ring

/-- The derivative of the foil curvature 6·s·hf·dc·(1 − nu²)/(Y·(hf + dc)³) with respect to the crystal layer thickness dc is 6·s·hf·(1 − nu²)·(hf − 2·dc)/(Y·(hf + dc)⁴). -/
theorem deriv_curvature_wrt_crystal_thickness (hf dc s Y nu : ℝ) (hhf : 0 < hf) (hdc : 0 < dc) (hs : 0 < s) (hY : 0 < Y) (hnu : 0 < nu) :
    deriv (fun dc ↦ 6 * s * hf * dc * (1 - nu ^ 2) / (Y * (hf + dc) ^ 3)) dc = 6 * s * hf * (1 - nu ^ 2) * (hf - 2 * dc) / (Y * (hf + dc) ^ 4) := by
  have hder : HasDerivAt (fun dc ↦ 6 * s * hf * dc * (1 - nu ^ 2) / (Y * (hf + dc) ^ 3)) _ dc :=
    (((hasDerivAt_id' _).const_mul (6 * s * hf)).mul_const (1 - nu ^ 2)).fun_div ((((hasDerivAt_id' _).const_add hf).fun_pow 3).const_mul Y) (by positivity)
  rw [hder.deriv]
  field_simp
  ring

end CurlOfAFoilSplitFrom
